import Mathlib

/-!
# Steady concentration profiles for settling and diffusion through a stagnant gas film

Equal, independent particles settle and diffuse through a film of still gas next to a flat horizontal surface. The surface captures every particle that touches it, so the concentration there is zero. The gas outside the film is well mixed.

L is the film thickness, c the number concentration outside the film, v > 0 the settling speed and D the diffusion coefficient. The coordinate y is the distance of a particle's centre from its position at contact, from 0 at the surface to L at the outer edge. For a concentration n, the flux toward the surface is D·dn/dy + v·n if the surface faces up and D·dn/dy − v·n if it faces down. The values at y of the steady face-up and face-down profiles are nplus and nminus; their formulas are taken as given and checked. The deposition velocity is the steady flux divided by c.
-/

open Real

namespace SteadyConcentrationProfilesForSettlingAnd

/-- For the face-up profile nplus = c(1 − exp(−vy/D))/(1 − exp(−vL/D)), the flux toward the surface, D·d(nplus)/dy + v·nplus, equals cv/(1 − exp(−vL/D)) at every y > 0. -/
theorem face_up_profile_has_constant_flux (y v D L c nplus : ℝ) (hy : 0 < y) (hv : 0 < v) (hD : 0 < D) (hL : 0 < L) (hc : 0 < c)
    (hne : 1 - exp ((-v) * L / D) ≠ 0)
    (enplus : nplus = c * (1 - exp ((-v) * y / D)) / (1 - exp ((-v) * L / D))) :
    D * deriv (fun y ↦ c * (1 - exp ((-v) * y / D)) / (1 - exp ((-v) * L / D))) y + v * nplus = c * v / (1 - exp ((-v) * L / D)) := by
  subst enplus
  have hder : HasDerivAt (fun y ↦ c * (1 - exp ((-v) * y / D)) / (1 - exp ((-v) * L / D))) _ y :=
    (((((hasDerivAt_id' _).const_mul (-v)).div_const D).exp.const_sub 1).const_mul c).div_const (1 - exp ((-v) * L / D))
  rw [hder.deriv]
  field_simp
  ring

/-- For the face-down profile nminus = c(exp(vy/D) − 1)/(exp(vL/D) − 1), the flux toward the surface, D·d(nminus)/dy − v·nminus, equals cv/(exp(vL/D) − 1) at every y > 0. -/
theorem face_down_profile_has_constant_flux (y v D L c nminus : ℝ) (hy : 0 < y) (hv : 0 < v) (hD : 0 < D) (hL : 0 < L) (hc : 0 < c)
    (hne : exp (v * L / D) - 1 ≠ 0)
    (enminus : nminus = c * (exp (v * y / D) - 1) / (exp (v * L / D) - 1)) :
    D * deriv (fun y ↦ c * (exp (v * y / D) - 1) / (exp (v * L / D) - 1)) y - v * nminus = c * v / (exp (v * L / D) - 1) := by
  subst enminus
  have hder : HasDerivAt (fun y ↦ c * (exp (v * y / D) - 1) / (exp (v * L / D) - 1)) _ y :=
    (((((hasDerivAt_id' _).const_mul v).div_const D).exp.sub_const 1).const_mul c).div_const (exp (v * L / D) - 1)
  rw [hder.deriv]
  field_simp
  ring

/-- At the outer edge of the film, y = L, the face-up profile equals the outside concentration c. -/
theorem face_up_profile_eq_outside_concentration_at_film_edge (v D L c : ℝ) (hv : 0 < v) (hD : 0 < D) (hL : 0 < L) (hc : 0 < c)
    (hne : 1 - exp ((-v) * L / D) ≠ 0) :
    c * (1 - exp ((-v) * L / D)) / (1 - exp ((-v) * L / D)) = c := by
  grind

/-- At the outer edge of the film, y = L, the face-down profile equals the outside concentration c. -/
theorem face_down_profile_eq_outside_concentration_at_film_edge (v D L c : ℝ) (hv : 0 < v) (hD : 0 < D) (hL : 0 < L) (hc : 0 < c)
    (hne : exp (v * L / D) - 1 ≠ 0) :
    c * (exp (v * L / D) - 1) / (exp (v * L / D) - 1) = c := by
  field_simp

/-- At the surface, y = 0, the face-down profile is zero. -/
theorem face_down_profile_vanishes_at_surface (v D L c : ℝ) (hv : 0 < v) (hD : 0 < D) (hL : 0 < L) (hc : 0 < c)
    (hne : exp (v * L / D) - 1 ≠ 0) :
    c * (exp (v * 0 / D) - 1) / (exp (v * L / D) - 1) = 0 := by
  norm_num

end SteadyConcentrationProfilesForSettlingAnd
